import Mathlib

/-!
# Exchange in a Slater determinant: the symmetrised virial kernel and the Fermi-hole weights of model beryllium

In a Slater determinant, the exchange energy is the double integral of G/(2|r − r′|) in atomic units, where G, the density times the Fermi hole, is symmetric in r and r′. The density-weighted virial of the hole's Coulomb field is the double integral of G times the kernel r·(r − r′)/|r − r′|³. Here (a1, a2, a3) and (b1, b2, b3) are the Cartesian components of r and r′, and dist2 is the squared distance |r − r′|².

Beryllium is modelled as 1s²2s² with hydrogenic orbitals of nuclear charge Z = 4. With x = Z|r|, the radial functions are R₁ = 2 exp(−x) and R₂ = (2 − x) exp(−x/2)/(2√2). The Fermi hole is minus a weighted sum of orbital products, with diagonal weights w11 = R₁²/(R₁² + R₂²) and w22 = R₂²/(R₁² + R₂²). Dn = 8 exp(x)(R₁² + R₂²) is their rescaled common denominator.
-/

open Real

namespace ExchangeInASlaterDeterminantThe

/-- For distinct points r and r′, the mean of the virial kernel r·(r − r′)/|r − r′|³ and the same kernel with the points interchanged equals 1/(2|r − r′|). -/
theorem symmetrised_virial_kernel_eq_half_coulomb_kernel (a1 a2 a3 b1 b2 b3 dist2 : ℝ) (hne : 2 * (√dist2) ^ 3 ≠ 0) (hne1 : 2 * √dist2 ≠ 0)
    (edist2 : dist2 = (a1 - b1) ^ 2 + (a2 - b2) ^ 2 + (a3 - b3) ^ 2) :
    (a1 * (a1 - b1) + a2 * (a2 - b2) + a3 * (a3 - b3) + b1 * (b1 - a1) + b2 * (b2 - a2) + b3 * (b3 - a3)) / (2 * (√dist2) ^ 3) = 1 / (2 * √dist2) := by
  subst edist2
  grind

/-- In the hydrogenic model of beryllium, the 1s weight w11 = 32 exp(−x)/Dn and the 2s weight w22 = (2 − x)²/Dn of the Fermi hole, with Dn = 32 exp(−x) + (2 − x)², add up to one at every scaled radius x > 0. -/
theorem beryllium_diagonal_hole_weights_sum_to_one (x Dn w11 w22 : ℝ) (hx : 0 < x) (hne : Dn ≠ 0) (eDn : Dn = 32 * exp (-x) + (2 - x) ^ 2)
    (ew11 : w11 = 32 * exp (-x) / Dn) (ew22 : w22 = (2 - x) ^ 2 / Dn) :
    w11 + w22 = 1 := by
  subst ew22 ew11 eDn
  field_simp

end ExchangeInASlaterDeterminantThe
